import Mathlib

/-!
# Size-consistency error of the Padé and Feenberg sums for non-interacting fragments

For non-interacting fragments A, B, C, the second- and third-order perturbation energies E₂, E₃ are additive. Each fragment is assumed to have E₂ < 0 and E₂−E₃ < 0. Padé and Feenberg resummation both give the correlation energy ℰ = E₂²/(E₂−E₃). The size-consistency error Δ is the assembly's ℰ minus the sum over fragments.

For A, B, C respectively, xa, xb, xc are −E₂ and ya, yb, yc are E₃−E₂, so xa²/ya is −ℰ of A. Exception: in pade_sum_closed_form, xa = −E₂ and xb = −E₃ of one system. ra, rb are E₃/E₂ of A, B. sv is Feenberg's scale factor: the unperturbed Hamiltonian H₀ becomes H₀/sv, the total staying fixed. A's optimal factor is xa/ya, likewise for B and C; sm is that of the three-fragment assembly. nn, mm count copies of A, B. All variables are taken positive.
-/

open Real

namespace SizeConsistencyErrorOfThePad

/-- For one system with negative, unequal E₂ and E₃, the Padé approximant λ²E₂/(1 − λE₃/E₂) at coupling strength λ = 1 equals E₂²/(E₂ − E₃). Both sides are written with the opposite sign. -/
theorem pade_sum_closed_form (xa xb : ℝ) (hxa : 0 < xa) (hxb : 0 < xb) (hne : 1 - 1 * xb / xa ≠ 0)
    (hne1 : xa - xb ≠ 0) :
    1 ^ 2 * xa / (1 - 1 * xb / xa) = xa ^ 2 / (xa - xb) := by
  field_simp

/-- Minus the Feenberg-scaled correlation energy through third order, 2·sv·xa − sv²·ya, equals −ℰ minus ya times the squared deviation of sv from the optimal factor xa/ya. -/
theorem feenberg_energy_completed_square (xa ya sv : ℝ) (hxa : 0 < xa) (hya : 0 < ya) (hsv : 0 < sv) :
    2 * sv * xa - sv ^ 2 * ya = xa ^ 2 / ya - ya * (sv - xa / ya) ^ 2 := by
  field_simp
  ring

/-- For two fragments, −Δ equals minus the square of the cross term xa·yb − xb·ya, divided by ya·yb·(ya + yb). -/
theorem two_fragment_error_closed_form (xa xb ya yb : ℝ) (hxa : 0 < xa) (hxb : 0 < xb) (hya : 0 < ya) (hyb : 0 < yb) :
    (xa + xb) ^ 2 / (ya + yb) - xa ^ 2 / ya - xb ^ 2 / yb = (-(xa * yb - xb * ya) ^ 2) / (ya * yb * (ya + yb)) := by
  field_simp
  ring

/-- With ya = xa(1 − ra) and yb = xb(1 − rb) inserted, the cross term xa·yb − xb·ya equals the product of the two second-order energies times the difference ra − rb of the ratios E₃/E₂. -/
theorem cross_term_eq_ratio_difference_times_second_orders (xa xb ra rb : ℝ) (hxa : 0 < xa) (hxb : 0 < xb) (hra : 0 < ra) (hrb : 0 < rb) :
    xa * xb * (1 - rb) - xb * xa * (1 - ra) = xa * xb * (ra - rb) := by
  ring

/-- For three fragments, whose assembly has −ℰ = (xa + xb + xc)·sm, the quantity −Δ equals minus the sum of the squared deviations of the fragments' optimal scale factors from sm, each weighted by that fragment's E₃ − E₂. -/
theorem three_fragment_error_as_weighted_squared_deviations (xa xb xc ya yb yc sm : ℝ) (hxa : 0 < xa) (hxb : 0 < xb) (hxc : 0 < xc) (hya : 0 < ya)
    (hyb : 0 < yb) (hyc : 0 < yc) (esm : sm = (xa + xb + xc) / (ya + yb + yc)) :
    (xa + xb + xc) * sm - xa ^ 2 / ya - xb ^ 2 / yb - xc ^ 2 / yc = (-ya) * (xa / ya - sm) ^ 2 - yb * (xb / yb - sm) ^ 2 - yc * (xc / yc - sm) ^ 2 := by
  subst esm
  field_simp
  ring

/-- For nn copies of A and mm copies of B, −Δ equals −nn·mm·ya·yb/(nn·ya + mm·yb) times the squared difference of the optimal scale factors of A and B. -/
theorem mixture_error_from_scale_factor_difference (xa xb ya yb nn mm : ℝ) (hxa : 0 < xa) (hxb : 0 < xb) (hya : 0 < ya) (hyb : 0 < yb)
    (hnn : 0 < nn) (hmm : 0 < mm) :
    (nn * xa + mm * xb) ^ 2 / (nn * ya + mm * yb) - nn * xa ^ 2 / ya - mm * xb ^ 2 / yb = (-nn) * mm * ya * yb * (xa / ya - xb / yb) ^ 2 / (nn * ya + mm * yb) := by
  field_simp
  ring

end SizeConsistencyErrorOfThePad
